import Mathlib

/-!
# Droplet nucleation and transition-path probability in the 2D Ising model

A square up-spin droplet of side n lattice spacings in a down-magnetised Ising lattice is assigned the free energy Gₙ = 4σn − 2hn². Here sg is the interface free energy σ per lattice spacing, and hh is the field h in energy units. The size follows a Markov chain between states A (n = 0) and B (n = b), with step probabilities 1/(2[1 + exp(β(Gₙ±₁ − Gₙ))]), where β = 1/(k_BT); x = βGₙ and y = βGₙ₊₁.

The committor p is the probability of reaching B before A. An equilibrium frame with committor p lies on a transition path between A and B with probability 2p(1 − p). For two spin configurations of equal droplet size, p and u are their committors, w and 1 − w their relative equilibrium weights, and pmean and pvar the committor's weighted mean and variance.
-/

open Real

namespace DropletNucleationAndTransitionPathProbability

/-- At the critical side length n = σ/h, the droplet free energy 4σn − 2hn² equals 2σ²/h. -/
theorem free_energy_at_critical_size (sg hh : ℝ) (hsg : 0 < sg) (hhh : 0 < hh) :
    4 * sg * (sg / hh) - 2 * hh * (sg / hh) ^ 2 = 2 * sg ^ 2 / hh := by
  field_simp
  ring

/-- For positive βGₙ and βGₙ₊₁, the Boltzmann weight exp(−βGₙ) times the probability of the step n → n + 1 equals 1/(2[exp(βGₙ) + exp(βGₙ₊₁)]), an expression symmetric in the two sizes. -/
theorem boltzmann_weight_times_step_probability_symmetric_form (x y : ℝ) (hx : 0 < x) (hy : 0 < y) :
    exp (-x) / (2 * (1 + exp (y - x))) = 1 / (2 * (exp x + exp y)) := by
  simp only [Real.exp_add, Real.exp_sub, Real.exp_neg]
  field_simp

/-- The transition-path probability 2p(1 − p) equals 1/2 minus twice the squared deviation of the committor p from 1/2. -/
theorem transition_path_probability_completed_square (p : ℝ) (hp : 0 < p) :
    2 * p * (1 - p) = 1 / 2 - 2 * (p - 1 / 2) ^ 2 := by
  ring

/-- For two configurations with committors p and u and weights w and 1 − w, the weighted mean of the transition-path probabilities equals 2·pmean·(1 − pmean) minus twice the committor variance pvar. -/
theorem mean_transition_path_probability_of_two_configurations (p u w pmean pvar : ℝ) (hp : 0 < p) (hu : 0 < u) (hw : 0 < w)
    (epmean : pmean = w * p + (1 - w) * u)
    (epvar : pvar = w * (p - pmean) ^ 2 + (1 - w) * (u - pmean) ^ 2) :
    w * 2 * p * (1 - p) + (1 - w) * 2 * u * (1 - u) = 2 * pmean * (1 - pmean) - 2 * pvar := by
  subst epvar epmean
  ring

end DropletNucleationAndTransitionPathProbability
